import Mathlib

/-!
# Zinc acceptors and donors in InP: total density and logarithmic sensitivities

Indium phosphide is in equilibrium with zinc vapour at fixed temperature and phosphorus pressure. Zinc forms singly charged acceptors on indium sites and singly charged donors between sites. Activity coefficients and the neutral-vacancy density are constant, electrons and other dopants are neglected, and the hole density equals acceptor density minus donor density.

The zinc pressure is z. The incorporation constants are k = (acceptor density)·(hole density)/z and m = (donor density)/((hole density)·z). The hole density is written √(k·z/(1 + m·z)) when it is computed from the pressure, and x when it is a measured value; y is the total zinc density. In terms of x and y, m·z = (y − x)/(2·x) and k·z = x·(x + y)/2.
-/

open Real

namespace ZincAcceptorsAndDonorsInInp

/-- With the hole density √(k·z/(1 + m·z)), the acceptor and donor densities add up to the hole density times 1 + 2·m·z. -/
theorem acceptors_add_donors_eq_total_zinc (k m z : ℝ) (hk : 0 < k) (hm : 0 < m) (hz : 0 < z) :
    k * z / √(k * z / (1 + m * z)) + m * z * √(k * z / (1 + m * z)) = √(k * z / (1 + m * z)) * (1 + 2 * m * z) := by
  grind

/-- At fixed total zinc density y ≠ x, the logarithmic derivative of m·z, written as (y − x)/(2·x), with respect to ln x is −y/(y − x). -/
theorem donor_constant_log_sensitivity_to_hole_density (x y : ℝ) (hx : 0 < x) (hy : 0 < y) (hne : y - x ≠ 0) :
    x * deriv (fun x ↦ log ((y - x) / (2 * x))) x = (-y) / (y - x) := by
  have hder : HasDerivAt (fun x ↦ log ((y - x) / (2 * x))) _ x :=
    (((hasDerivAt_id' _).const_sub y).fun_div ((hasDerivAt_id' _).const_mul 2) (by positivity)).log (by positivity)
  rw [hder.deriv]
  field_simp
  ring

/-- At fixed hole density x ≠ y, the logarithmic derivative of m·z, written as (y − x)/(2·x), with respect to ln y is y/(y − x). -/
theorem donor_constant_log_sensitivity_to_total_zinc (x y : ℝ) (hx : 0 < x) (hy : 0 < y) (hne : y - x ≠ 0) :
    y * deriv (fun y ↦ log ((y - x) / (2 * x))) y = y / (y - x) := by
  have hder : HasDerivAt (fun y ↦ log ((y - x) / (2 * x))) _ y :=
    (((hasDerivAt_id' _).sub_const x).div_const (2 * x)).log (by positivity)
  rw [hder.deriv]
  field_simp

/-- At fixed total zinc density, the logarithmic derivative of k·z, written as x·(x + y)/2, with respect to ln x is 1 + x/(x + y). -/
theorem acceptor_constant_log_sensitivity_to_hole_density (x y : ℝ) (hx : 0 < x) (hy : 0 < y) :
    x * deriv (fun x ↦ log (x * (x + y) / 2)) x = 1 + x / (x + y) := by
  have hder : HasDerivAt (fun x ↦ log (x * (x + y) / 2)) _ x :=
    (((hasDerivAt_id' _).fun_mul ((hasDerivAt_id' _).add_const y)).div_const 2).log (by positivity)
  rw [hder.deriv]
  field_simp

/-- At fixed hole density, the logarithmic derivative of k·z, written as x·(x + y)/2, with respect to ln y is 1 − x/(x + y). -/
theorem acceptor_constant_log_sensitivity_to_total_zinc (x y : ℝ) (hx : 0 < x) (hy : 0 < y) :
    y * deriv (fun y ↦ log (x * (x + y) / 2)) y = 1 - x / (x + y) := by
  have hder : HasDerivAt (fun y ↦ log (x * (x + y) / 2)) _ y :=
    ((((hasDerivAt_id' _).const_add x).const_mul x).div_const 2).log (by positivity)
  rw [hder.deriv]
  field_simp
  ring

end ZincAcceptorsAndDonorsInInp
